import Mathlib

/-!
# Entropy chord slopes at a three-phase invariant and the tangent intercept of a model phase

In a binary system A–B at fixed pressure, three phases coexist at temperature T₀. The mole fraction of B is x; molar quantities are per mole of atoms. The middle phase is richer in B than the first outer phase by p and poorer than the second by q. At T₀ the molar entropies are sa (first outer phase), sb (second outer phase) and sd (middle phase). Forming one mole of the middle phase from the outer two has the entropy ΔS = sd − q/(p+q)·sa − p/(p+q)·sb. A chord slope is the entropy difference of two phases divided by their difference in x.

A model phase has the molar Gibbs energy G(x) = kk·(x − x0)²/2 − tt·(ss + rr·(x − x0)), with tt = T − T₀, curvature kk = ∂²G/∂x², molar entropy ss at x0, and rr the derivative of the molar entropy with respect to x. The slope of a tangent to G(x) is bb.
-/

open Real

namespace EntropyChordSlopesAtAThree

/-- The entropy chord slope between the two outer phases minus that between the first outer phase and the middle phase equals −ΔS/p. -/
theorem outer_chord_slope_sub_first_middle_chord_slope (p q sa sb sd : ℝ) (hp : 0 < p) (hq : 0 < q) :
    (sb - sa) / (p + q) - (sd - sa) / p = (-(sd - q / (p + q) * sa - p / (p + q) * sb)) / p := by
  field_simp
  ring

/-- The entropy chord slope between the first outer phase and the middle phase minus that between the middle phase and the second outer phase equals ΔS·(p + q)/(p·q). -/
theorem first_middle_chord_slope_sub_middle_second_chord_slope (p q sa sb sd : ℝ) (hp : 0 < p) (hq : 0 < q) :
    (sd - sa) / p - (sb - sd) / q = (sd - q / (p + q) * sa - p / (p + q) * sb) * (p + q) / (p * q) := by
  field_simp
  ring

/-- The entropy chord slope between the two outer phases minus that between the middle phase and the second outer phase equals ΔS/q. -/
theorem outer_chord_slope_sub_middle_second_chord_slope (p q sa sb sd : ℝ) (hp : 0 < p) (hq : 0 < q) :
    (sb - sa) / (p + q) - (sb - sd) / q = (sd - q / (p + q) * sa - p / (p + q) * sb) / q := by
  field_simp
  ring

/-- For the model phase, G(x) − bb·x at the composition x = x0 + (bb + tt·rr)/kk, where the tangent has slope bb, equals −tt·ss − bb·x0 − (bb + tt·rr)²/(2·kk). This is the intercept of that tangent at x = 0. -/
theorem model_gibbs_tangent_intercept (kk bb tt ss rr x0 : ℝ) (hkk : 0 < kk) :
    kk * (x0 + (bb + tt * rr) / kk - x0) ^ 2 / 2 - tt * (ss + rr * (x0 + (bb + tt * rr) / kk - x0)) - bb * (x0 + (bb + tt * rr) / kk) = (-tt) * ss - bb * x0 - (bb + tt * rr) ^ 2 / (2 * kk) := by
  field_simp
  ring

end EntropyChordSlopesAtAThree
